import Mathlib

/-!
# Silicon nucleation under HCl etching: steady state of a two-site cell

Silicon nucleation on SiO₂ under silane and HCl is modelled by independent two-site cells. An empty site gains an adatom at rate f. Each adatom is lost at rate r = g + d, where g is the HCl removal rate and d the desorption rate. Two adatoms in a cell bond at rate w into a stable nucleus, which is counted and its cell emptied. All rates are constant and positive.

pr0, pr1 and pr2 are the steady-state probabilities of zero, one and two unbonded adatoms in a cell. jS is the nucleation rate per cell, jG the same rate with r written as g + d, and tauS the mean time an empty cell takes to nucleate. QS is the departure factor from the large-g power law w(f/g)². The closed forms of these quantities are taken as hypotheses.
-/

open Real

namespace SiliconNucleationUnderHclEtchingSteady

/-- The net probability current from the empty cell to the cell with one adatom, 2f·pr0 − r·pr1, equals the nucleation rate jS. -/
theorem net_current_empty_to_one_adatom_eq_nucleation_rate (f r w jS pr0 pr1 : ℝ) (hf : 0 < f) (hr : 0 < r) (hw : 0 < w)
    (ejS : jS = w * f ^ 2 / ((f + r) ^ 2 + w * (f + r + 2 * f) / 2))
    (epr0 : pr0 = jS * (f * w + r * (w + 2 * r)) / (2 * f ^ 2 * w))
    (epr1 : pr1 = jS * (w + 2 * r) / (f * w)) :
    2 * f * pr0 - r * pr1 = jS := by
  subst epr1 epr0 ejS
  field_simp
  ring

/-- The net probability current from the cell with one adatom to the cell with two unbonded adatoms, f·pr1 − 2r·pr2, equals the nucleation rate jS. -/
theorem net_current_one_to_two_adatoms_eq_nucleation_rate (f r w jS pr1 pr2 : ℝ) (hf : 0 < f) (hr : 0 < r) (hw : 0 < w)
    (ejS : jS = w * f ^ 2 / ((f + r) ^ 2 + w * (f + r + 2 * f) / 2))
    (epr1 : pr1 = jS * (w + 2 * r) / (f * w)) (epr2 : pr2 = jS / w) :
    f * pr1 - 2 * r * pr2 = jS := by
  subst epr2 epr1 ejS
  field_simp
  ring

/-- With the nucleation rate jS = wf²/[(f + r)² + w(3f + r)/2], the expressions for the probabilities of zero, one and two unbonded adatoms sum to 1. -/
theorem occupation_probabilities_sum_to_one (f r w jS pr0 pr1 pr2 : ℝ) (hf : 0 < f) (hr : 0 < r) (hw : 0 < w)
    (ejS : jS = w * f ^ 2 / ((f + r) ^ 2 + w * (f + r + 2 * f) / 2))
    (epr0 : pr0 = jS * (f * w + r * (w + 2 * r)) / (2 * f ^ 2 * w))
    (epr1 : pr1 = jS * (w + 2 * r) / (f * w)) (epr2 : pr2 = jS / w) :
    pr0 + pr1 + pr2 = 1 := by
  subst epr2 epr1 epr0 ejS
  field_simp
  ring

/-- The nucleation rate jS is the reciprocal of the mean nucleation time tauS = (f + r)²/(wf²) + (3f + r)/(2f²). -/
theorem nucleation_rate_mul_mean_time_eq_one (f r w jS tauS : ℝ) (hf : 0 < f) (hr : 0 < r) (hw : 0 < w)
    (ejS : jS = w * f ^ 2 / ((f + r) ^ 2 + w * (f + r + 2 * f) / 2))
    (etauS : tauS = (f + r) ^ 2 / (w * f ^ 2) + (3 * f + r) / (2 * f ^ 2)) :
    jS * tauS = 1 := by
  subst etauS ejS
  field_simp
  ring

/-- The power law w(f/g)² divided by the full nucleation rate jG equals QS = [1 + (f + d)/g]² + w(g + d + 3f)/(2g²). -/
theorem ratio_of_power_law_to_full_nucleation_rate (f w g d QS jG : ℝ) (hf : 0 < f) (hw : 0 < w) (hg : 0 < g) (hd : 0 < d)
    (eQS : QS = (1 + (f + d) / g) ^ 2 + w * (g + d + 3 * f) / (2 * g ^ 2))
    (ejG : jG = w * f ^ 2 / ((f + (g + d)) ^ 2 + w * (f + (g + d) + 2 * f) / 2)) :
    w * (f / g) ^ 2 / jG = QS := by
  subst ejG eQS
  field_simp
  ring

/-- The nucleation rate jS equals f·pr1, the rate at which a second adatom joins a lone one, times w/(w + 2r), the probability that the two bond before either is lost. -/
theorem nucleation_rate_eq_pairing_rate_mul_bonding_probability (f r w jS pr1 : ℝ) (hf : 0 < f) (hr : 0 < r) (hw : 0 < w)
    (ejS : jS = w * f ^ 2 / ((f + r) ^ 2 + w * (f + r + 2 * f) / 2))
    (epr1 : pr1 = jS * (w + 2 * r) / (f * w)) :
    f * pr1 * w / (w + 2 * r) = jS := by
  subst epr1 ejS
  field_simp

end SiliconNucleationUnderHclEtchingSteady
